import Mathlib

/-!
# Free-electron Compton profile: orbital momentum density and energy transfer

Non-interacting electrons of mass m occupy plane-wave orbitals confined to a cube of side L, and hb is the reduced Planck constant ħ. An orbital's momentum density is a product of three factors w(s) = (2ħ/(πL)) sin²(sL/(2ħ))/s², one per axis, where s is the momentum component minus the plane wave's momentum along that axis. The dimensionless variable v = sL/(2ħ) gives s = 2ħv/L and ds/dv = 2ħ/L.

In Compton scattering, a photon is assumed to transfer a fixed momentum of magnitude Qs to one electron, which has the free-particle kinetic energy before and after. Here p is the component of the electron's initial momentum along the transfer. The perpendicular components are unchanged and cancel in the energy difference.
-/

open Real

namespace FreeElectronComptonProfileOrbitalMomentum

/-- For positive ħ, L and v, the momentum density factor w(s) at s = 2ħv/L, multiplied by ds/dv = 2ħ/L, equals sin²v/(πv²). -/
theorem momentum_density_factor_in_dimensionless_variable (hb L v : ℝ) (hhb : 0 < hb) (hL : 0 < L) (hv : 0 < v) :
    2 * hb / (π * L) * (sin (2 * hb * v / L * L / (2 * hb))) ^ 2 / (2 * hb * v / L) ^ 2 * 2 * hb / L = (sin v) ^ 2 / (π * v ^ 2) := by
  field_simp

/-- When an electron's momentum component goes from p to p + Qs, its kinetic energy changes by the recoil energy Qs²/(2m) plus the Doppler term Qs·p/m. -/
theorem energy_transfer_eq_recoil_plus_doppler_shift (p m Qs : ℝ) (hm : 0 < m) (hQs : 0 < Qs) :
    ((p + Qs) ^ 2 - p ^ 2) / (2 * m) = Qs ^ 2 / (2 * m) + Qs * p / m := by
  ring

end FreeElectronComptonProfileOrbitalMomentum
